import Mathlib

/-!
# Wide-band limit of the Newns–Anderson model: derivatives of the occupation and of the phase angle

In the Newns–Anderson model, one atomic orbital of energy a couples to a metal band. Electrons do not interact, the temperature is zero, and quantities are per spin. In the wide-band limit, the level broadens into the Lorentzian density of states ρ(z) = dl / (π((z − a)² + dl²)), where z is a real energy and dl is the half-width at half maximum.

Two expressions are taken as given. The orbital's occupation at Fermi energy ef is n = 1/2 − arctan((a − ef)/dl)/π. The phase angle is θ(z) = π/2 + arctan((a − z)/dl): with the band represented by a finely, equally spaced ladder of levels, an eigenvalue near z lies a fraction θ/π of a spacing above the ladder level below it.

The energies a, ef, z and the half-width dl are assumed positive; the hypothesis hne says that the Lorentzian's denominator is nonzero.
-/

open Real

namespace WideBandLimitOfTheNewns

/-- For positive a, ef and dl, the derivative of the wide-band occupation n with respect to the orbital energy a equals −ρ(ef), minus the Lorentzian density of states at the Fermi energy. -/
theorem occupation_deriv_level_eq_neg_lorentzian_at_fermi_energy (a dl ef : ℝ) (ha : 0 < a) (hdl : 0 < dl) (hef : 0 < ef)
    (hne : π * ((ef - a) ^ 2 + dl ^ 2) ≠ 0) :
    deriv (fun a ↦ 1 / 2 - arctan ((a - ef) / dl) / π) a = (-dl) / (π * ((ef - a) ^ 2 + dl ^ 2)) := by
  have hder : HasDerivAt (fun a ↦ 1 / 2 - arctan ((a - ef) / dl) / π) _ a :=
    ((((hasDerivAt_id' _).sub_const ef).div_const dl).arctan.div_const π).const_sub (1 / 2)
  rw [hder.deriv]
  field_simp
  ring

/-- For positive z, a and dl, the derivative of the wide-band phase angle θ with respect to the energy z, multiplied by −1/π, equals the Lorentzian density of states ρ(z). -/
theorem neg_phase_angle_deriv_div_pi_eq_lorentzian (z a dl : ℝ) (hz : 0 < z) (ha : 0 < a) (hdl : 0 < dl)
    (hne : π * ((z - a) ^ 2 + dl ^ 2) ≠ 0) :
    (-deriv (fun z ↦ π / 2 + arctan ((a - z) / dl)) z) / π = dl / (π * ((z - a) ^ 2 + dl ^ 2)) := by
  have hder : HasDerivAt (fun z ↦ π / 2 + arctan ((a - z) / dl)) _ z :=
    (((hasDerivAt_id' _).const_sub a).div_const dl).arctan.const_add (π / 2)
  rw [hder.deriv]
  field_simp
  ring

end WideBandLimitOfTheNewns
